import Mathlib

/-!
# Development of a deep trench by diffusing base

A trench in a polybenzoxazole precursor film deepens as aqueous base dissolves its floor. The walls are inert, the liquid is at rest, and base diffuses from the mouth, held at concentration cc, with diffusion coefficient DD. The floor recedes at kk times the base concentration there, and dissolving unit volume of film consumes the amount ss of base. The ratio cc/ss is small; at leading order in it the concentration profile is straight. The trench depth is hh, or hs at time tt after the start from zero depth.

In the scaled description, concentration is measured in units of cc, H is the depth divided by DD/(kk·ss), and x is the distance from the mouth divided by the depth. The leading-order profile is 1 − H·x/(1 + H), and qH = H/(1 + H) is its drop from mouth to floor.
-/

open Real

namespace DevelopmentOfADeepTrenchBy

/-- With the floor concentration cc/(1 + kk·ss·hh/DD), the diffusive flux of base along a straight profile equals the rate per unit area at which dissolution of the floor consumes base. -/
theorem diffusive_supply_eq_floor_consumption (kk ss DD cc hh : ℝ) (hkk : 0 < kk) (hss : 0 < ss) (hDD : 0 < DD) (hcc : 0 < cc)
    (hhh : 0 < hh) :
    DD * (cc - cc / (1 + kk * ss * hh / DD)) / hh = ss * kk * cc / (1 + kk * ss * hh / DD) := by
  field_simp
  ring

/-- The time derivative of the explicit square-root formula for the trench depth equals the leading-order dissolution rate kk·cc/(1 + kk·ss·hs/DD) at the depth hs reached at that time. -/
theorem deriv_trench_depth_eq_dissolution_rate (kk ss DD cc tt hs : ℝ) (hkk : 0 < kk) (hss : 0 < ss) (hDD : 0 < DD) (hcc : 0 < cc)
    (htt : 0 < tt) (hne : 1 + kk * ss * hs / DD ≠ 0)
    (ehs : hs = DD / (kk * ss) * (√(1 + 2 * kk ^ 2 * ss * cc * tt / DD) - 1)) :
    deriv (fun tt ↦ DD / (kk * ss) * (√(1 + 2 * kk ^ 2 * ss * cc * tt / DD) - 1)) tt = kk * cc / (1 + kk * ss * hs / DD) := by
  subst ehs
  have hder : HasDerivAt (fun tt ↦ DD / (kk * ss) * (√(1 + 2 * kk ^ 2 * ss * cc * tt / DD) - 1)) _ tt :=
    ((((((hasDerivAt_id' _).const_mul (2 * kk ^ 2 * ss * cc)).div_const DD).const_add 1).sqrt (by positivity)).sub_const 1).const_mul (DD / (kk * ss))
  rw [hder.deriv]
  grind

/-- For the straight leading-order profile, the coefficient of cc/ss in the time-derivative term of the scaled diffusion equation equals x·qH³. -/
theorem first_order_source_of_straight_profile (x H qH : ℝ) (hx : 0 < x) (hH : 0 < H) (eqH : qH = H / (1 + H)) :
    (H ^ 2 * deriv (fun H ↦ 1 - H * x / (1 + H)) H - H * x * deriv (fun x ↦ 1 - H * x / (1 + H)) x) / (1 + H) = x * qH ^ 3 := by
  subst eqH
  have hder1 : HasDerivAt (fun H ↦ 1 - H * x / (1 + H)) _ H :=
    (((hasDerivAt_id' _).mul_const x).fun_div ((hasDerivAt_id' _).const_add 1) (by positivity)).const_sub 1
  have hder2 : HasDerivAt (fun x ↦ 1 - H * x / (1 + H)) _ x :=
    (((hasDerivAt_id' _).const_mul H).div_const (1 + H)).const_sub 1
  rw [hder1.deriv, hder2.deriv]
  field_simp
  ring

/-- The cubic first-order correction profile, evaluated at the floor x = 1, equals −(1 − 1/(1 + H)³)/(3(1 + H)). This is the coefficient of cc/ss in the scaled floor concentration. -/
theorem first_order_floor_concentration_correction (H : ℝ) (hH : 0 < H) :
    (H / (1 + H)) ^ 3 * 1 ^ 3 / 6 + (-((H / (1 + H)) ^ 3 / 2 + H * (H / (1 + H)) ^ 3 / 6 + H / (1 + H) ^ 2)) / (1 + H) * 1 = (-(1 - 1 / (1 + H) ^ 3)) / (3 * (1 + H)) := by
  field_simp
  ring

end DevelopmentOfADeepTrenchBy
